import Mathlib

/-!
# Silicon loss during metal plating from HF: pit roughness, wafer charging and a competing oxidant

Metal ions (charge number zs) plate onto electrically isolated silicon in HF; each dissolving silicon atom supplies nus electrons. Ns counts plated atoms per area, ns silicon atoms per volume; eta is the fraction of supplied electrons reaching metal ions.

The mean thickness lost, hs, comes from identical circular pits covering area fraction fs, with depth u₀(1−sᵐ) at fractional radius s and central depth u₀ = ((m+2)/m)·hs/fs.

In the charging model, the wafer has constant capacitance cc per area and potential U relative to the bath, measured from the silicon reaction's rest value; Uc is the metal reaction's rest potential. Dissolution and plating current densities are ga·U and gc·(Uc−U), with constant ga, gc. Ut is U at time t, Us = gc·Uc/(ga+gc) the steady potential, tau = cc/(ga+gc) the time constant, js = ga·Us the steady current density. Dissolution and plating charges per area until time T are qa and qc.
-/

open Real

namespace SiliconLossDuringMetalPlatingFrom

/-- For m > 0, the sum 1 − 4/(m+2) + 1/(m+1), which arises in averaging the squared depth profile over a pit mouth, equals m²/((m+1)(m+2)). -/
theorem pit_mean_square_shape_factor (m : ℝ) (hm : 0 < m) :
    1 - 4 / (m + 2) + 1 / (m + 1) = m ^ 2 / ((m + 1) * (m + 2)) := by
  field_simp
  ring

/-- With u₀ = ((m+2)/m)·hs/fs, the squared roughness, written as the mean square depth fs·u₀²·m²/((m+1)(m+2)) minus hs², equals hs²·((m+2)/((m+1)·fs) − 1). -/
theorem squared_roughness_of_pitted_surface (fs hs m : ℝ) (hfs : 0 < fs) (hhs : 0 < hs) (hm : 0 < m) :
    fs * ((m + 2) / m * hs / fs) ^ 2 * m ^ 2 / ((m + 1) * (m + 2)) - hs ^ 2 = hs ^ 2 * ((m + 2) / ((m + 1) * fs) - 1) := by
  field_simp

/-- The potential Ut = Us·(1 − exp(−t/tau)) satisfies the charging equation for t > 0: cc times its time derivative equals the plating current density gc·(Uc − Ut) minus the dissolution current density ga·Ut. -/
theorem potential_satisfies_charging_equation (t ga gc cc Uc Us tau Ut : ℝ) (ht : 0 < t) (hga : 0 < ga) (hgc : 0 < gc) (hcc : 0 < cc)
    (hUc : 0 < Uc) (eUs : Us = gc * Uc / (ga + gc)) (etau : tau = cc / (ga + gc))
    (eUt : Ut = Us * (1 - exp ((-t) / tau))) :
    cc * deriv (fun t ↦ gc * Uc / (ga + gc) * (1 - exp ((-t) / (cc / (ga + gc))))) t = gc * (Uc - Ut) - ga * Ut := by
  subst eUt etau eUs
  have hder : HasDerivAt (fun t ↦ gc * Uc / (ga + gc) * (1 - exp ((-t) / (cc / (ga + gc))))) _ t :=
    (((hasDerivAt_id' _).fun_neg.div_const (cc / (ga + gc))).exp.const_sub 1).const_mul (gc * Uc / (ga + gc))
  rw [hder.deriv]
  field_simp
  ring

/-- The potential Us·(1 − exp(−t/tau)) vanishes at t = 0. -/
theorem potential_starts_at_zero (ga gc cc Uc : ℝ) (hga : 0 < ga) (hgc : 0 < gc) (hcc : 0 < cc) (hUc : 0 < Uc) :
    gc * Uc / (ga + gc) * (1 - exp ((-0) / (cc / (ga + gc)))) = 0 := by
  norm_num

/-- At the potential Ut = Us·(1 − exp(−t/tau)), the plating current density gc·(Uc − Ut) equals js·(1 + (gc/ga)·exp(−t/tau)). -/
theorem plating_current_relaxation (t ga gc cc Uc Us tau Ut js : ℝ) (ht : 0 < t) (hga : 0 < ga) (hgc : 0 < gc)
    (hcc : 0 < cc) (hUc : 0 < Uc) (eUs : Us = gc * Uc / (ga + gc))
    (etau : tau = cc / (ga + gc)) (eUt : Ut = Us * (1 - exp ((-t) / tau)))
    (ejs : js = ga * Us) :
    gc * (Uc - Ut) = js * (1 + gc / ga * exp ((-t) / tau)) := by
  subst ejs eUt etau eUs
  field_simp
  ring

/-- The product js·tau·(1 + gc/ga) equals cc·Us, the charge per area stored at the steady potential. -/
theorem steady_stored_charge_from_steady_current (ga gc cc Uc Us js tau : ℝ) (hga : 0 < ga) (hgc : 0 < gc) (hcc : 0 < cc) (hUc : 0 < Uc)
    (eUs : Us = gc * Uc / (ga + gc)) (ejs : js = ga * Us) (etau : tau = cc / (ga + gc)) :
    js * tau * (1 + gc / ga) = cc * Us := by
  subst etau ejs eUs
  field_simp

/-- The plating charge qc = js·(T + (gc/ga)·tau·(1 − exp(−T/tau))) minus the dissolution charge qa = js·(T − tau·(1 − exp(−T/tau))) equals cc·Us·(1 − exp(−T/tau)), the charge per area stored at time T. -/
theorem plating_minus_dissolution_charge_eq_stored_charge (T ga gc cc Uc Us js tau qa qc : ℝ) (hT : 0 < T) (hga : 0 < ga) (hgc : 0 < gc)
    (hcc : 0 < cc) (hUc : 0 < Uc) (eUs : Us = gc * Uc / (ga + gc)) (ejs : js = ga * Us)
    (etau : tau = cc / (ga + gc)) (eqa : qa = js * (T - tau * (1 - exp ((-T) / tau))))
    (eqc : qc = js * (T + gc / ga * tau * (1 - exp ((-T) / tau)))) :
    qc - qa = cc * (gc * Uc / (ga + gc) * (1 - exp ((-T) / (cc / (ga + gc))))) := by
  subst eqc eqa etau ejs eUs
  field_simp
  ring

/-- The mean silicon loss zs·Ns/(nus·ns) due to plating, plus the loss due to a second oxidant that takes zs·Ns·(1 − eta)/eta electrons per area, equals zs·Ns/(eta·nus·ns). -/
theorem silicon_loss_with_competing_oxidant (zs nus Ns ns eta : ℝ) (hzs : 0 < zs) (hnus : 0 < nus) (hNs : 0 < Ns) (hns : 0 < ns)
    (heta : 0 < eta) :
    zs * Ns / (nus * ns) + zs * Ns * (1 - eta) / eta / (nus * ns) = zs * Ns / (eta * nus * ns) := by
  field_simp
  ring

end SiliconLossDuringMetalPlatingFrom
